import Mathlib

/-!
# Second-order level shifts in a driven parabolic quantum well

An electron of effective mass m sits in a parabolic well of angular frequency w and is driven off resonance (W ≠ w) by the uniform force f0·cos(W·t), with amplitude f0, angular frequency W and time t. hb is the reduced Planck constant; m, w, W, hb and f0 are positive. n is the oscillator level index, treated as an arbitrary real number.

The squared position matrix elements from level n to levels n + 1 and n − 1 are (n + 1)·hb/(2·m·w) and n·hb/(2·m·w). In second-order perturbation theory, each neighbour contributes to the quasi-energy shift f0²/4 times its squared matrix element times the sum of two reciprocal energy denominators, one for each drive harmonic ±1. These expressions are taken as given, and the theorems simplify them algebraically in terms of Ds = −f0²/(4·m·(w² − W²)), the shift Δ of the exact Husimi solution.
-/

open Real

namespace SecondOrderLevelShiftsInA

/-- Off resonance, the second-order expression for the contribution of level n + 1 to the quasi-energy shift of level n equals (n + 1)·Ds. -/
theorem upper_level_contribution_eq_n_plus_one_times_shift (m w W hb f0 n Ds : ℝ) (hm : 0 < m) (hw : 0 < w) (hW : 0 < W) (hhb : 0 < hb)
    (hf0 : 0 < f0) (hne : 4 * m * (w ^ 2 - W ^ 2) ≠ 0) (hne1 : hb * W - hb * w ≠ 0)
    (eDs : Ds = (-f0 ^ 2) / (4 * m * (w ^ 2 - W ^ 2))) :
    f0 ^ 2 / 4 * (n + 1) * hb / (2 * m * w) * (1 / (hb * W - hb * w) - 1 / (hb * W + hb * w)) = (n + 1) * Ds := by
  subst eDs
  grind

/-- Off resonance, the second-order expression for the contribution of level n − 1 to the quasi-energy shift of level n equals −n·Ds. -/
theorem lower_level_contribution_eq_minus_n_times_shift (m w W hb f0 n Ds : ℝ) (hm : 0 < m) (hw : 0 < w) (hW : 0 < W) (hhb : 0 < hb)
    (hf0 : 0 < f0) (hne : 4 * m * (w ^ 2 - W ^ 2) ≠ 0) (hne1 : hb * w - hb * W ≠ 0)
    (eDs : Ds = (-f0 ^ 2) / (4 * m * (w ^ 2 - W ^ 2))) :
    f0 ^ 2 / 4 * n * hb / (2 * m * w) * (1 / (hb * w + hb * W) + 1 / (hb * w - hb * W)) = (-n) * Ds := by
  subst eDs
  grind

end SecondOrderLevelShiftsInA
